import Mathlib

/-!
# Energy components of Li, Be⁺ and B²⁺ from the derivative with respect to nuclear charge

Three nonrelativistic electrons surround a fixed point nucleus of charge Z (also written Zc). Their repulsion is multiplied by lam (physically 1); energies are in hartree. The lowest ²S energy, truncated at third order in x = lam/Z, is Z²(k0+k1·x+k2·x²+k3·x³).

The model is the determinant 1s²2s of hydrogenic orbitals with common charge ζ. Its energy is taken as 9ζ²/8 − 9Zζ/4 + lam·ec1·ζ: kinetic energy, nuclear attraction and electron repulsion. Here ec1 = J11+2·J12−K12, with given values for the unit-charge Coulomb integrals J11 = 5/8 (1s–1s) and J12 = 17/81 (1s–2s) and the 1s–2s exchange integral K12 = 16/729. For Z > sig·lam, with screening constant sig = 4·ec1/9, the optimised charge is ζ = Z−sig·lam and the optimised energy is Wmin = −9(Z−sig·lam)²/8. Efirst is the unoptimised, first-order energy at ζ = Z and lam = 1.
-/

open Real

namespace EnergyComponentsOfLiBeAnd

/-- For the energy series truncated at third order, lam times the derivative with respect to lam, at lam = 1, equals k1·Z + 2·k2 + 3·k3/Z. -/
theorem repulsion_derivative_of_truncated_series (Z k0 k1 k2 k3 : ℝ) (hZ : 0 < Z) :
    1 * deriv (fun lam ↦ Z ^ 2 * (k0 + k1 * lam / Z + k2 * (lam / Z) ^ 2 + k3 * (lam / Z) ^ 3)) 1 = k1 * Z + 2 * k2 + 3 * k3 / Z := by
  have hder : HasDerivAt (fun lam ↦ Z ^ 2 * (k0 + k1 * lam / Z + k2 * (lam / Z) ^ 2 + k3 * (lam / Z) ^ 3)) _ 1 :=
    ((((((hasDerivAt_id' _).const_mul k1).div_const Z).const_add k0).fun_add ((((hasDerivAt_id' _).div_const Z).fun_pow 2).const_mul k2)).fun_add ((((hasDerivAt_id' _).div_const Z).fun_pow 3).const_mul k3)).const_mul (Z ^ 2)
  rw [hder.deriv]
  grind

/-- At ζ = Z − sig·lam, the model's kinetic energy, nuclear attraction and electron repulsion add up to Wmin = −9(Z − sig·lam)²/8. -/
theorem model_energy_at_screened_charge (Z lam J11 J12 K12 ec1 sig Wmin : ℝ) (hZ : 0 < Z) (hlam : 0 < lam) (eJ11 : J11 = 5 / 8)
    (eJ12 : J12 = 17 / 81) (eK12 : K12 = 16 / 729) (eec1 : ec1 = J11 + 2 * J12 - K12)
    (esig : sig = 4 * ec1 / 9) (eWmin : Wmin = (-9) * (Z - sig * lam) ^ 2 / 8) :
    9 * (Z - sig * lam) ^ 2 / 8 - 9 * Z * (Z - sig * lam) / 4 + lam * (5 / 8 + 2 * (17 / 81) - 16 / 729) * (Z - sig * lam) = Wmin := by
  subst eWmin esig eec1 eK12 eJ12 eJ11
  ring

/-- The optimised energy is Z² times a quadratic in lam/Z, with coefficients −9/8, ec1 and −(2/9)·ec1². -/
theorem optimised_energy_scaling_form (Z lam J11 J12 K12 ec1 sig Wmin : ℝ) (hZ : 0 < Z) (hlam : 0 < lam) (eJ11 : J11 = 5 / 8)
    (eJ12 : J12 = 17 / 81) (eK12 : K12 = 16 / 729) (eec1 : ec1 = J11 + 2 * J12 - K12)
    (esig : sig = 4 * ec1 / 9) (eWmin : Wmin = (-9) * (Z - sig * lam) ^ 2 / 8) :
    Wmin = Z ^ 2 * ((-9) / 8 + ec1 * lam / Z - 2 / 9 * ec1 ^ 2 * (lam / Z) ^ 2) := by
  subst eWmin esig eec1 eK12 eJ12 eJ11
  field_simp
  ring

/-- Z times the derivative of the optimised energy with respect to Z equals −9Z(Z − sig·lam)/4, the model's nuclear attraction at the optimised charge. -/
theorem attraction_from_nuclear_charge_derivative (Z lam J11 J12 K12 ec1 sig : ℝ) (hZ : 0 < Z) (hlam : 0 < lam) (eJ11 : J11 = 5 / 8)
    (eJ12 : J12 = 17 / 81) (eK12 : K12 = 16 / 729) (eec1 : ec1 = J11 + 2 * J12 - K12)
    (esig : sig = 4 * ec1 / 9) :
    Z * deriv (fun Z ↦ (-9) * (Z - 4 * (5 / 8 + 2 * (17 / 81) - 16 / 729) / 9 * lam) ^ 2 / 8) Z = (-9) * Z * (Z - sig * lam) / 4 := by
  subst esig eec1 eK12 eJ12 eJ11
  have hder : HasDerivAt (fun Z ↦ (-9) * (Z - 4 * (5 / 8 + 2 * (17 / 81) - 16 / 729) / 9 * lam) ^ 2 / 8) _ Z :=
    ((((hasDerivAt_id' _).sub_const (4 * (5 / 8 + 2 * (17 / 81) - 16 / 729) / 9 * lam)).fun_pow 2).const_mul (-9)).div_const 8
  rw [hder.deriv]
  ring

/-- lam times the derivative of the optimised energy with respect to lam equals lam·ec1·(Z − sig·lam), the model's electron repulsion at the optimised charge. -/
theorem repulsion_from_coupling_derivative (Z lam J11 J12 K12 ec1 sig : ℝ) (hZ : 0 < Z) (hlam : 0 < lam) (eJ11 : J11 = 5 / 8)
    (eJ12 : J12 = 17 / 81) (eK12 : K12 = 16 / 729) (eec1 : ec1 = J11 + 2 * J12 - K12)
    (esig : sig = 4 * ec1 / 9) :
    lam * deriv (fun lam ↦ (-9) * (Z - 4 * (5 / 8 + 2 * (17 / 81) - 16 / 729) / 9 * lam) ^ 2 / 8) lam = lam * ec1 * (Z - sig * lam) := by
  subst esig eec1 eK12 eJ12 eJ11
  have hder : HasDerivAt (fun lam ↦ (-9) * (Z - 4 * (5 / 8 + 2 * (17 / 81) - 16 / 729) / 9 * lam) ^ 2 / 8) _ lam :=
    (((((hasDerivAt_id' _).const_mul (4 * (5 / 8 + 2 * (17 / 81) - 16 / 729) / 9)).const_sub Z).fun_pow 2).const_mul (-9)).div_const 8
  rw [hder.deriv]
  ring

/-- Twice the optimised energy, minus Z times its derivative with respect to Z, equals the model's electron repulsion lam·ec1·(Z − sig·lam). -/
theorem repulsion_from_energy_and_nuclear_charge_derivative (Z lam J11 J12 K12 ec1 sig Wmin : ℝ) (hZ : 0 < Z) (hlam : 0 < lam) (eJ11 : J11 = 5 / 8)
    (eJ12 : J12 = 17 / 81) (eK12 : K12 = 16 / 729) (eec1 : ec1 = J11 + 2 * J12 - K12)
    (esig : sig = 4 * ec1 / 9) (eWmin : Wmin = (-9) * (Z - sig * lam) ^ 2 / 8) :
    2 * Wmin - Z * deriv (fun Z ↦ (-9) * (Z - 4 * (5 / 8 + 2 * (17 / 81) - 16 / 729) / 9 * lam) ^ 2 / 8) Z = lam * ec1 * (Z - sig * lam) := by
  subst eWmin esig eec1 eK12 eJ12 eJ11
  have hder : HasDerivAt (fun Z ↦ (-9) * (Z - 4 * (5 / 8 + 2 * (17 / 81) - 16 / 729) / 9 * lam) ^ 2 / 8) _ Z :=
    ((((hasDerivAt_id' _).sub_const (4 * (5 / 8 + 2 * (17 / 81) - 16 / 729) / 9 * lam)).fun_pow 2).const_mul (-9)).div_const 8
  rw [hder.deriv]
  ring

/-- Subtracting Z·∂Wmin/∂Z and lam·∂Wmin/∂lam from the optimised energy Wmin leaves the model's kinetic energy 9(Z − sig·lam)²/8. -/
theorem kinetic_energy_from_energy_and_derivatives (Z lam J11 J12 K12 ec1 sig Wmin : ℝ) (hZ : 0 < Z) (hlam : 0 < lam) (eJ11 : J11 = 5 / 8)
    (eJ12 : J12 = 17 / 81) (eK12 : K12 = 16 / 729) (eec1 : ec1 = J11 + 2 * J12 - K12)
    (esig : sig = 4 * ec1 / 9) (eWmin : Wmin = (-9) * (Z - sig * lam) ^ 2 / 8) :
    Wmin - Z * deriv (fun Z ↦ (-9) * (Z - 4 * (5 / 8 + 2 * (17 / 81) - 16 / 729) / 9 * lam) ^ 2 / 8) Z - lam * deriv (fun lam ↦ (-9) * (Z - 4 * (5 / 8 + 2 * (17 / 81) - 16 / 729) / 9 * lam) ^ 2 / 8) lam = 9 * (Z - sig * lam) ^ 2 / 8 := by
  subst eWmin esig eec1 eK12 eJ12 eJ11
  have hder1 : HasDerivAt (fun Z ↦ (-9) * (Z - 4 * (5 / 8 + 2 * (17 / 81) - 16 / 729) / 9 * lam) ^ 2 / 8) _ Z :=
    ((((hasDerivAt_id' _).sub_const (4 * (5 / 8 + 2 * (17 / 81) - 16 / 729) / 9 * lam)).fun_pow 2).const_mul (-9)).div_const 8
  have hder2 : HasDerivAt (fun lam ↦ (-9) * (Z - 4 * (5 / 8 + 2 * (17 / 81) - 16 / 729) / 9 * lam) ^ 2 / 8) _ lam :=
    (((((hasDerivAt_id' _).const_mul (4 * (5 / 8 + 2 * (17 / 81) - 16 / 729) / 9)).const_sub Z).fun_pow 2).const_mul (-9)).div_const 8
  rw [hder1.deriv, hder2.deriv]
  ring

/-- For positive Zc ≠ 1, the central difference of 1/Zc between the neighbouring nuclear charges Zc + 1 and Zc − 1 is −1/(Zc² − 1). -/
theorem central_difference_of_inverse_charge (Zc : ℝ) (hZc : 0 < Zc) (hne : Zc - 1 ≠ 0) (hne1 : Zc ^ 2 - 1 ≠ 0) :
    (1 / (Zc + 1) - 1 / (Zc - 1)) / 2 = (-1) / (Zc ^ 2 - 1) := by
  field_simp
  ring

/-- For an energy term 1/Zc with positive Zc ≠ 1, replacing the derivative by the central difference in the attraction formula Zc·d/dZc gives an error of −1/[Zc(Zc² − 1)]. -/
theorem central_difference_error_in_attraction (Zc : ℝ) (hZc : 0 < Zc) (hne : Zc - 1 ≠ 0) (hne1 : Zc * (Zc ^ 2 - 1) ≠ 0) :
    Zc * ((1 / (Zc + 1) - 1 / (Zc - 1)) / 2 - deriv (fun Zc ↦ 1 / Zc) Zc) = (-1) / (Zc * (Zc ^ 2 - 1)) := by
  have hder : HasDerivAt (fun Zc ↦ 1 / Zc) _ Zc :=
    (hasDerivAt_const _ 1).fun_div (hasDerivAt_id' _) (by positivity)
  rw [hder.deriv]
  grind

/-- At ζ = Z and lam = 1, the three terms of the model energy add up to −9Z²/8 + ec1·Z. -/
theorem unoptimised_energy_closed_form (Z Efirst J11 J12 K12 ec1 : ℝ) (hZ : 0 < Z)
    (eEfirst : Efirst = 9 * Z ^ 2 / 8 - 9 * Z * Z / 4 + 1 * (5 / 8 + 2 * (17 / 81) - 16 / 729) * Z)
    (eJ11 : J11 = 5 / 8) (eJ12 : J12 = 17 / 81) (eK12 : K12 = 16 / 729)
    (eec1 : ec1 = J11 + 2 * J12 - K12) :
    Efirst = (-9) * Z ^ 2 / 8 + ec1 * Z := by
  subst eec1 eK12 eJ12 eJ11 eEfirst
  ring

/-- For the unoptimised determinant, the kinetic energy 9Z²/8 plus the total energy equals ec1·Z, rather than the zero of the virial relation. -/
theorem unoptimised_virial_violation (Z Efirst J11 J12 K12 ec1 : ℝ) (hZ : 0 < Z)
    (eEfirst : Efirst = 9 * Z ^ 2 / 8 - 9 * Z * Z / 4 + 1 * (5 / 8 + 2 * (17 / 81) - 16 / 729) * Z)
    (eJ11 : J11 = 5 / 8) (eJ12 : J12 = 17 / 81) (eK12 : K12 = 16 / 729)
    (eec1 : ec1 = J11 + 2 * J12 - K12) :
    9 * Z ^ 2 / 8 + Efirst = ec1 * Z := by
  subst eec1 eK12 eJ12 eJ11 eEfirst
  ring

/-- At lam = 1, the unoptimised energy exceeds the optimised energy by (2/9)·ec1², independently of Z. -/
theorem unoptimised_minus_optimised_energy_is_constant (Z Efirst J11 J12 K12 ec1 : ℝ) (hZ : 0 < Z)
    (eEfirst : Efirst = 9 * Z ^ 2 / 8 - 9 * Z * Z / 4 + 1 * (5 / 8 + 2 * (17 / 81) - 16 / 729) * Z)
    (eJ11 : J11 = 5 / 8) (eJ12 : J12 = 17 / 81) (eK12 : K12 = 16 / 729)
    (eec1 : ec1 = J11 + 2 * J12 - K12) :
    Efirst - (-9) * (Z - 4 * (5 / 8 + 2 * (17 / 81) - 16 / 729) / 9 * 1) ^ 2 / 8 = 2 * ec1 ^ 2 / 9 := by
  subst eec1 eK12 eJ12 eJ11 eEfirst
  ring

end EnergyComponentsOfLiBeAnd
